import Mathlib

/-!
# Langmuir uptake and the initial value of its interaction correction

Molecules adsorb on an initially bare surface at constant pressure and temperature, each taking one site and leaving intact. Here a is the adsorption constant times the pressure, b the desorption constant at vanishing coverage, and t the time. Without interactions between neighbours, the fraction of occupied sites is th0 = te · (1 − exp(−lam · t)), with the relaxation rate lam = a + b and the plateau coverage te = a/(a + b).

With interactions, neighbours raise the energy of an adsorbed molecule by wθ on average, where θ is the coverage. The adsorption constant, the prefactor and the transition state for desorption stay unchanged. The coverage is then expanded to first order in ε = w/(k_B T), as θ₀ + εθ₁, where θ₀ is th0.
-/

open Real

namespace LangmuirUptakeAndTheInitialValue

/-- At every time t > 0, the time derivative of the Langmuir coverage th0 equals the adsorption rate a(1 − th0) minus the desorption rate b · th0. -/
theorem langmuir_coverage_satisfies_rate_equation (a b t lam te th0 : ℝ) (ha : 0 < a) (hb : 0 < b) (ht : 0 < t) (elam : lam = a + b)
    (ete : te = a / (a + b)) (eth0 : th0 = te * (1 - exp ((-lam) * t))) :
    deriv (fun t ↦ a / (a + b) * (1 - exp ((-(a + b)) * t))) t = a * (1 - th0) - b * th0 := by
  subst eth0 ete elam
  have hder : HasDerivAt (fun t ↦ a / (a + b) * (1 - exp ((-(a + b)) * t))) _ t :=
    (((hasDerivAt_id' _).const_mul (-(a + b))).exp.const_sub 1).const_mul (a / (a + b))
  rw [hder.deriv]
  field_simp
  ring

/-- The expression θ₁ = −te²(1 − te)(1 − 2 lam t exp(−lam t) − exp(−2 lam t)), with te = a/(a + b) and lam = a + b, is zero at t = 0. -/
theorem first_order_coverage_coefficient_zero_at_start (a b : ℝ) (ha : 0 < a) (hb : 0 < b) :
    (-(a / (a + b)) ^ 2) * (1 - a / (a + b)) * (1 - 2 * (a + b) * 0 * exp ((-(a + b)) * 0) - exp ((-2) * (a + b) * 0)) = 0 := by
  norm_num

end LangmuirUptakeAndTheInitialValue
